import Mathlib

/-!
# Shot noise in the polarisation angle measured by a four-pixel analyser mosaic

Four pixels behind linear analysers at 0°, 90°, 45° and 135° record independent Poisson counts with means ga, gb, gc and gd respectively, summing to Nn electrons. The light has polarisation angle φ and degree of linear polarisation P. With a common extinction ratio X, put p = P(X−1)/(X+1), qq = p·cos 2φ and uu = p·sin 2φ; for qq > 0, φ = arctan(uu/qq)/2. The difference estimator of φ is half the argument of the signal (n₀−n₉₀) + i(n₄₅−n₁₃₅), where nₖ are the counts. This signal's fluctuations along and across its mean, divided by the mean's length, are aa and bb; t scales both. The variables x0 and x90 are the 0° and 90° counts, evaluated at their means, which equal their variances. A parameter's Fisher information is the sum over pixels of (derivative of the mean)²/mean.
-/

open Real

namespace ShotNoiseInThePolarisationAngle

/-- The phase error of the difference signal, arctan(t·bb/(1 + t·aa)), which is twice the error of the polarisation angle, has derivative bb with respect to t at t = 0. To first order it equals the relative fluctuation across the mean signal. -/
theorem first_order_phase_error_eq_transverse_fluctuation (aa bb : ℝ) (hne : 1 + 0 * aa ≠ 0) :
    deriv (fun t ↦ arctan (t * bb / (1 + t * aa))) 0 = bb := by
  have hder : HasDerivAt (fun t ↦ arctan (t * bb / (1 + t * aa))) _ 0 :=
    (((hasDerivAt_id' _).mul_const bb).fun_div (((hasDerivAt_id' _).mul_const aa).const_add 1) (by positivity)).arctan
  rw [hder.deriv]
  ring

/-- For qq > 0 and mean counts ga = Nn(1 + qq)/4 and gb = Nn(1 − qq)/4, the Fisher information terms for qq from the 0° and 90° pixels sum to Nn/(2(1 − qq²)). -/
theorem fisher_information_of_q_from_0_90_pair (Nn qq ga gb : ℝ) (hNn : 0 < Nn) (hqq : 0 < qq) (hne : gb ≠ 0)
    (hne1 : 2 * (1 - qq ^ 2) ≠ 0) (ega : ga = Nn / 4 * (1 + qq))
    (egb : gb = Nn / 4 * (1 - qq)) :
    (deriv (fun qq ↦ Nn / 4 * (1 + qq)) qq) ^ 2 / ga + (deriv (fun qq ↦ Nn / 4 * (1 - qq)) qq) ^ 2 / gb = Nn / (2 * (1 - qq ^ 2)) := by
  subst egb ega
  have hder1 : HasDerivAt (fun qq ↦ Nn / 4 * (1 + qq)) _ qq :=
    ((hasDerivAt_id' _).const_add 1).const_mul (Nn / 4)
  have hder2 : HasDerivAt (fun qq ↦ Nn / 4 * (1 - qq)) _ qq :=
    ((hasDerivAt_id' _).const_sub 1).const_mul (Nn / 4)
  rw [hder1.deriv, hder2.deriv]
  grind

/-- For uu > 0 and mean counts gc = Nn(1 + uu)/4 and gd = Nn(1 − uu)/4, the Fisher information terms for uu from the 45° and 135° pixels sum to Nn/(2(1 − uu²)). -/
theorem fisher_information_of_u_from_45_135_pair (Nn uu gc gd : ℝ) (hNn : 0 < Nn) (huu : 0 < uu) (hne : gd ≠ 0)
    (hne1 : 2 * (1 - uu ^ 2) ≠ 0) (egc : gc = Nn / 4 * (1 + uu))
    (egd : gd = Nn / 4 * (1 - uu)) :
    (deriv (fun uu ↦ Nn / 4 * (1 + uu)) uu) ^ 2 / gc + (deriv (fun uu ↦ Nn / 4 * (1 - uu)) uu) ^ 2 / gd = Nn / (2 * (1 - uu ^ 2)) := by
  subst egd egc
  have hder1 : HasDerivAt (fun uu ↦ Nn / 4 * (1 + uu)) _ uu :=
    ((hasDerivAt_id' _).const_add 1).const_mul (Nn / 4)
  have hder2 : HasDerivAt (fun uu ↦ Nn / 4 * (1 - uu)) _ uu :=
    ((hasDerivAt_id' _).const_sub 1).const_mul (Nn / 4)
  rw [hder1.deriv, hder2.deriv]
  grind

/-- For positive qq and uu, the squared derivatives of the angle arctan(uu/qq)/2 with respect to qq and uu, weighted by the inverse Fisher informations 2(1 − qq²)/Nn and 2(1 − uu²)/Nn, sum to (qq² + uu² − 2·qq²·uu²)/(2·Nn·(qq² + uu²)²). -/
theorem cramer_rao_expression_for_angle_variance (Nn qq uu : ℝ) (hNn : 0 < Nn) (hqq : 0 < qq) (huu : 0 < uu) :
    (deriv (fun qq ↦ arctan (uu / qq) / 2) qq) ^ 2 * 2 * (1 - qq ^ 2) / Nn + (deriv (fun uu ↦ arctan (uu / qq) / 2) uu) ^ 2 * 2 * (1 - uu ^ 2) / Nn = (qq ^ 2 + uu ^ 2 - 2 * qq ^ 2 * uu ^ 2) / (2 * Nn * (qq ^ 2 + uu ^ 2) ^ 2) := by
  have hder1 : HasDerivAt (fun qq ↦ arctan (uu / qq) / 2) _ qq :=
    ((hasDerivAt_const _ uu).fun_div (hasDerivAt_id' _) (by positivity)).arctan.div_const 2
  have hder2 : HasDerivAt (fun uu ↦ arctan (uu / qq) / 2) _ uu :=
    ((hasDerivAt_id' _).div_const qq).arctan.div_const 2
  rw [hder1.deriv, hder2.deriv]
  field_simp
  ring

/-- First-order propagation of the Poisson variances x0 and x90 to the normalised difference (x0 − x90)/(x0 + x90) gives 4·x0·x90/(x0 + x90)³. -/
theorem propagated_variance_of_normalised_difference (x0 x90 : ℝ) (hx0 : 0 < x0) (hx90 : 0 < x90) :
    (deriv (fun x0 ↦ (x0 - x90) / (x0 + x90)) x0) ^ 2 * x0 + (deriv (fun x90 ↦ (x0 - x90) / (x0 + x90)) x90) ^ 2 * x90 = 4 * x0 * x90 / (x0 + x90) ^ 3 := by
  have hder1 : HasDerivAt (fun x0 ↦ (x0 - x90) / (x0 + x90)) _ x0 :=
    ((hasDerivAt_id' _).sub_const x90).fun_div ((hasDerivAt_id' _).add_const x90) (by positivity)
  have hder2 : HasDerivAt (fun x90 ↦ (x0 - x90) / (x0 + x90)) _ x90 :=
    ((hasDerivAt_id' _).const_sub x0).fun_div ((hasDerivAt_id' _).const_add x0) (by positivity)
  rw [hder1.deriv, hder2.deriv]
  field_simp
  ring

/-- For qq > 0 and mean counts ga = Nn(1 + qq)/4 and gb = Nn(1 − qq)/4, the propagated variance 4·ga·gb/(ga + gb)³ of the normalised difference equals 2(1 − qq²)/Nn, the inverse of the Fisher information for qq. -/
theorem propagated_variance_eq_inverse_fisher_information (Nn qq ga gb : ℝ) (hNn : 0 < Nn) (hqq : 0 < qq) (hne : (ga + gb) ^ 3 ≠ 0)
    (ega : ga = Nn / 4 * (1 + qq)) (egb : gb = Nn / 4 * (1 - qq)) :
    4 * ga * gb / (ga + gb) ^ 3 = 2 * (1 - qq ^ 2) / Nn := by
  subst egb ega
  field_simp
  ring

end ShotNoiseInThePolarisationAngle
